import Mathlib

/-!
# Diethyltellurium in a feed tube with Langmuir wall adsorption

Diethyltellurium in a carrier gas flows at constant speed U through a tube whose wall adsorbs it reversibly, one intact molecule per site, on equivalent, non-interacting sites. Temperature is constant and axial diffusion is neglected.

y is the number density of diethyltellurium in the gas, K1 the adsorption rate constant divided by the desorption rate constant kd, and cov the occupied fraction of sites. G is the number of sites per wall area, and sw the wall area per gas volume.

For turn-on, the tube is initially clean and the inlet is held at number density y0. Vf is the speed of the resulting steady front, and xi the distance ahead of the point, moving with the front, where the gas density is y0/2. At xi, cf is the number density in the gas and Gf the number of adsorbed molecules per wall area.
-/

open Real

namespace DiethyltelluriumInAFeedTubeWith

/-- At the Langmuir coverage, the adsorption rate equals the desorption rate, with both expressed per site and divided by the desorption rate constant. -/
theorem langmuir_coverage_balances_adsorption_and_desorption (y K1 cov : ℝ) (hy : 0 < y) (hK1 : 0 < K1) (ecov : cov = K1 * y / (1 + K1 * y)) :
    K1 * y * (1 - cov) = cov := by
  subst ecov
  field_simp
  ring

/-- With the wall in Langmuir equilibrium, the derivative of the total content per gas volume (gas plus wall) with respect to the gas density y is 1 + sw·G·K1/(1 + K1·y)². -/
theorem deriv_total_content_wrt_gas_density (y K1 G sw : ℝ) (hy : 0 < y) (hK1 : 0 < K1) (hG : 0 < G) (hsw : 0 < sw) :
    deriv (fun y ↦ y + sw * G * (K1 * y / (1 + K1 * y))) y = 1 + sw * G * K1 / (1 + K1 * y) ^ 2 := by
  have hder : HasDerivAt (fun y ↦ y + sw * G * (K1 * y / (1 + K1 * y))) _ y :=
    (hasDerivAt_id' _).fun_add ((((hasDerivAt_id' _).const_mul K1).fun_div (((hasDerivAt_id' _).const_mul K1).const_add 1) (by positivity)).const_mul (sw * G))
  rw [hder.deriv]
  ring

/-- The logistic turn-on profile, with the adsorbed amount proportional to the gas density, satisfies the Langmuir rate equation at finite desorption rate constant for every xi > 0. The rate of change of the adsorbed amount at a fixed wall position is written as −Vf times its derivative with respect to xi. -/
theorem steady_front_profile_satisfies_adsorption_rate_equation (y0 K1 G sw U kd xi Vf cf Gf : ℝ) (hy0 : 0 < y0) (hK1 : 0 < K1) (hG : 0 < G)
    (hsw : 0 < sw) (hU : 0 < U) (hkd : 0 < kd) (hxi : 0 < xi)
    (eVf : Vf = U / (1 + sw * G * K1 / (1 + K1 * y0)))
    (ecf : cf = y0 / (1 + exp (kd * K1 * y0 * xi / Vf)))
    (eGf : Gf = G * K1 * cf / (1 + K1 * y0)) :
    (-Vf) * deriv (fun xi ↦ G * K1 * (y0 / (1 + exp (kd * K1 * y0 * xi / (U / (1 + sw * G * K1 / (1 + K1 * y0)))))) / (1 + K1 * y0)) xi = kd * (K1 * cf * (G - Gf) - Gf) := by
  subst eGf ecf eVf
  have hder : HasDerivAt (fun xi ↦ G * K1 * (y0 / (1 + exp (kd * K1 * y0 * xi / (U / (1 + sw * G * K1 / (1 + K1 * y0)))))) / (1 + K1 * y0)) _ xi :=
    (((hasDerivAt_const _ y0).fun_div ((((hasDerivAt_id' _).const_mul (kd * K1 * y0)).div_const (U / (1 + sw * G * K1 / (1 + K1 * y0)))).exp.const_add 1) (by positivity)).const_mul (G * K1)).div_const (1 + K1 * y0)
  rw [hder.deriv]
  field_simp
  ring

end DiethyltelluriumInAFeedTubeWith
